import Mathlib

/-!
# Good output versus utilisation when waiting wafers absorb ammonia

Wafer lots at a bake station absorb ammonia, which neutralises acid in their resist. At utilisation u (0<u<1), every lot is assumed to stay for t₀/(1−u), where t₀ is the processing time, and yield decays exponentially with this stay. The constant k>0 is the ammonia dose absorbed during t₀, in units of the dose that lowers yield by a factor e. The yield is Y = exp(−k/(1−u)), and the normalised good output is G = uY.

G is bounded above using exp(z) ≥ 1+z, with z a real variable, and ax+k/x ≥ 2√(ak), with idle fraction x = 1−u and a free parameter a>0. The symbol v stands for the optimal utilisation, at which the bound is reached, with a = 1/v and k = (1−v)²/v.

If stays are instead exponentially distributed with the same mean (M/M/1 queue), the good output has logarithmic derivative 1/u − k/((1−u)(1−u+k)) with respect to u.
-/

open Real

namespace GoodOutputVersusUtilisationWhenWaiting

/-- The derivative of the good output G with respect to the utilisation u is the yield times 1 − ku/(1−u)². -/
theorem deriv_good_output (u k : ℝ) (hu : 0 < u) (hk : 0 < k) (hne : 1 - u ≠ 0) (hne1 : (1 - u) ^ 2 ≠ 0) :
    deriv (fun u ↦ u * exp ((-k) / (1 - u))) u = exp ((-k) / (1 - u)) * (1 - k * u / (1 - u) ^ 2) := by
  have hder : HasDerivAt (fun u ↦ u * exp ((-k) / (1 - u))) _ u :=
    (hasDerivAt_id' _).fun_mul ((hasDerivAt_const _ (-k)).fun_div ((hasDerivAt_id' _).const_sub 1) hne).exp
  rw [hder.deriv]
  ring

/-- The logarithm of the good output, written as ln u − k/(1−u), has derivative 1/u − k/(1−u)² with respect to u. -/
theorem deriv_log_good_output (u k : ℝ) (hu : 0 < u) (hk : 0 < k) (hne : 1 - u ≠ 0) (hne1 : (1 - u) ^ 2 ≠ 0) :
    deriv (fun u ↦ log u - k / (1 - u)) u = 1 / u - k / (1 - u) ^ 2 := by
  have hder : HasDerivAt (fun u ↦ log u - k / (1 - u)) _ u :=
    ((hasDerivAt_id' _).log (by positivity)).fun_sub ((hasDerivAt_const _ k).fun_div ((hasDerivAt_id' _).const_sub 1) hne)
  rw [hder.deriv]
  ring

/-- The difference of the two sides of the stationarity condition (1−u)² = ku equals the quadratic u² − (2+k)u + 1. -/
theorem stationarity_condition_as_quadratic (u k : ℝ) (hu : 0 < u) (hk : 0 < k) :
    (1 - u) ^ 2 - k * u = u ^ 2 - (2 + k) * u + 1 := by
  ring

/-- For z > 0, the square of 1 + z/2, the linear lower bound on exp(z/2), equals 1 + z + z²/4. -/
theorem square_of_half_argument_bound (z : ℝ) (hz : 0 < z) :
    (1 + z / 2) ^ 2 = 1 + z + z ^ 2 / 4 := by
  ring

/-- The number s = √(1+k/4) − √k/2 satisfies s² + s√k = 1, the condition that the busy fraction s² and the idle fraction s√k add up to one. -/
theorem busy_and_idle_fractions_sum_to_one (k : ℝ) (hk : 0 < k) :
    (√(1 + k / 4) - √k / 2) ^ 2 + √k * (√(1 + k / 4) - √k / 2) = 1 := by
  grind

/-- The expression (1−u)/v + (1−v)²/(v(1−u)) − 2(1−v)/v, which is the gap ax + k/x − 2√(ak) written in terms of u and the optimal utilisation v, equals (u−v)²/(v(1−u)). -/
theorem ceiling_gap_as_squared_distance_from_optimum (u v : ℝ) (hu : 0 < u) (hv : 0 < v) (hne : v * (1 - u) ≠ 0) :
    (1 - u) / v + (1 - v) ^ 2 / (v * (1 - u)) - 2 * (1 - v) / v = (u - v) ^ 2 / (v * (1 - u)) := by
  grind

/-- For the M/M/1 queue, the difference of the two sides of the stationarity condition (1−u)(1−u+k) = ku equals the quadratic u² − 2(1+k)u + 1 + k. -/
theorem mm1_stationarity_condition_as_quadratic (u k : ℝ) (hu : 0 < u) (hk : 0 < k) :
    (1 - u) * (1 - u + k) - k * u = u ^ 2 - 2 * (1 + k) * u + 1 + k := by
  ring

end GoodOutputVersusUtilisationWhenWaiting
